import Mathlib

/-!
# Bruggeman–Hanai mixing of dielectrics

A dielectric host is filled with particles in many small, dilute portions, each of much larger particles than those before. Fields are static, both materials are linear and isotropic, and interfaces carry no free charge. The particles are spheres or aligned ellipsoids with the field along a principal axis. All permittivities are relative: k1 of the host, k2 of the filler, k of the current mixture along the field. The filler volume fraction is p. L is the depolarisation factor along the field of the particle with each semi-axis divided by the square root of the mixture's permittivity along that axis; spheres have L = 1/3. For constant L, integrating the growth of k with p gives the mixing formula (k2 − k)/(k2 − k1) · (k1/k)^L = 1 − p.
-/

open Real

namespace BruggemanHanaiMixingOfDielectrics

/-- In the separated differential equation for spheres, the factor multiplying the permittivity change dk splits into the two simple terms 1/(3k) and 1/(k2 − k). -/
theorem sphere_integrand_partial_fractions (k k2 : ℝ) (hk : 0 < k) (hk2 : 0 < k2) (hne : 3 * k * (k2 - k) ≠ 0) (hne1 : k2 - k ≠ 0) :
    (k2 + 2 * k) / (3 * k * (k2 - k)) = 1 / (3 * k) + 1 / (k2 - k) := by
  field_simp
  ring

/-- With depolarisation factor 1/3, the expression for the ratio of internal to applied field in an ellipsoid equals the one for a sphere, 3k/(k2 + 2k). -/
theorem ellipsoid_field_ratio_at_one_third_eq_sphere (k k2 : ℝ) (hk : 0 < k) (hk2 : 0 < k2) (hne : k + (k2 - k) / 3 ≠ 0) :
    k / (k + (k2 - k) / 3) = 3 * k / (k2 + 2 * k) := by
  grind

/-- In the separated differential equation for aligned ellipsoids, the factor multiplying dk splits into L/k and 1/(k2 − k). -/
theorem ellipsoid_integrand_partial_fractions (k k2 L : ℝ) (hk : 0 < k) (hk2 : 0 < k2) (hL : 0 < L) (hne : k * (k2 - k) ≠ 0)
    (hne1 : k2 - k ≠ 0) :
    (k + L * (k2 - k)) / (k * (k2 - k)) = L / k + 1 / (k2 - k) := by
  field_simp
  ring

/-- The effective permittivity of layers in series, 1/((1 − p)/k1 + p/k2), satisfies the mixing formula for L = 1. -/
theorem series_rule_satisfies_mixing_formula (k1 k2 p : ℝ) (hk1 : 0 < k1) (hk2 : 0 < k2) (hp : 0 < p) (hne : k2 - k1 ≠ 0)
    (hne1 : (1 - p) / k1 + p / k2 ≠ 0) :
    (k2 - 1 / ((1 - p) / k1 + p / k2)) / (k2 - k1) * k1 * ((1 - p) / k1 + p / k2) = 1 - p := by
  grind

/-- The effective permittivity of layers in parallel, (1 − p)·k1 + p·k2, satisfies the mixing formula for L = 0. -/
theorem parallel_rule_satisfies_mixing_formula (k1 k2 p : ℝ) (hk1 : 0 < k1) (hk2 : 0 < k2) (hp : 0 < p) (hne : k2 - k1 ≠ 0) :
    (k2 - ((1 - p) * k1 + p * k2)) / (k2 - k1) = 1 - p := by
  field_simp
  ring

end BruggemanHanaiMixingOfDielectrics
